import Mathlib

/-!
# Two-body phase space, flux and the recoil of an emitting atom

In the scattering 1+2 → 3+4 (ħ=c=1), m1, m2, m3, m4 are the masses, p and q the magnitudes of the initial and final centre-of-mass momenta, and Wi = √s the total centre-of-mass energy. Further, Sg = m3+m4, Q = √s−Sg is the final kinetic energy, and w = p₁·p₂/(m1·m2)−1, with incoming four-momenta p₁, p₂.

Taken as given are the phase space dΦ₂/dΩ = q/(16π²·Wi), its integrated form 8πΦ₂ = √λ(s,m3²,m4²)/s with λ(a,b,c) = (a−b−c)²−4bc, and the flux F = 4p·Wi = 4√((p₁·p₂)²−m1²·m2²).

For an atom with excited mass M and ground-state mass m = M−Δ, xx = Δ/M. By four-momentum conservation, the atom initially at rest emits a photon of energy ω = (M²−m²)/(2M) and absorbs at (M²−m²)/(2m). The atomic identities are written in units of M.
-/

open Real

namespace TwoBodyPhaseSpaceFluxAnd

/-- The phase space per solid angle, q/(16π²·Wi), divided by the flux 4p·Wi equals q/(64π²·Wi²·p), the kinematic factor of the centre-of-mass differential cross section. -/
theorem phase_space_per_solid_angle_over_flux (m1 m2 p q Wi : ℝ) (hm1 : 0 < m1) (hm2 : 0 < m2) (hp : 0 < p) (hq : 0 < q)
    (eWi : Wi = √(p ^ 2 + m1 ^ 2) + √(p ^ 2 + m2 ^ 2)) :
    q / (16 * π ^ 2 * Wi) / (4 * p * Wi) = q / (64 * π ^ 2 * Wi ^ 2 * p) := by
  subst eWi
  field_simp
  ring

/-- At s = (Q+Sg)², the function λ(s,m3²,m4²) factorises as Q(Q+2·m3)(Q+2·m4)(Q+2·Sg). -/
theorem kallen_function_factorises_in_kinetic_energy (m3 m4 Q Sg : ℝ) (hm3 : 0 < m3) (hm4 : 0 < m4) (hQ : 0 < Q) (eSg : Sg = m3 + m4) :
    ((Q + Sg) ^ 2 - m3 ^ 2 - m4 ^ 2) ^ 2 - 4 * m3 ^ 2 * m4 ^ 2 = Q * (Q + 2 * m3) * (Q + 2 * m4) * (Q + 2 * Sg) := by
  subst eSg
  ring

/-- For m4 = 0 and m3 > 0, the expression Q(Q+2·m3)/(Q+m3)² for 8πΦ₂ has derivative 2/m3 with respect to Q at the threshold Q = 0. -/
theorem threshold_slope_of_phase_space_with_one_massless_particle (m3 : ℝ) (hm3 : 0 < m3) (hne : (0 + m3) ^ 2 ≠ 0) :
    deriv (fun Q ↦ Q * (Q + 2 * m3) / (Q + m3) ^ 2) 0 = 2 / m3 := by
  have hder : HasDerivAt (fun Q ↦ Q * (Q + 2 * m3) / (Q + m3) ^ 2) _ 0 :=
    ((hasDerivAt_id' _).fun_mul ((hasDerivAt_id' _).add_const (2 * m3))).fun_div (((hasDerivAt_id' _).add_const m3).fun_pow 2) (by positivity)
  rw [hder.deriv]
  field_simp
  ring

/-- With p₁·p₂ = m1·m2·(1+w), the quantity (F/4)² = (p₁·p₂)² − m1²·m2² equals m1²·m2²·w(w+2). -/
theorem squared_flux_in_terms_of_w (m1 m2 w : ℝ) (hm1 : 0 < m1) (hm2 : 0 < m2) (hw : 0 < w) :
    (m1 * m2 * (1 + w)) ^ 2 - m1 ^ 2 * m2 ^ 2 = m1 ^ 2 * m2 ^ 2 * w * (w + 2) := by
  ring

/-- The energy of the emitted photon in units of M, ω/M = (1−(1−xx)²)/2, equals xx·(1−xx/2). -/
theorem emitted_photon_energy_with_recoil (xx : ℝ) (hxx : 0 < xx) :
    (1 - (1 - xx) ^ 2) / 2 = xx * (1 - xx / 2) := by
  ring

/-- In units of M, the squared energy of the recoiling atom, the sum of the squares of its mass 1−xx and its momentum xx·(1−xx/2), equals (1−xx+xx²/2)². -/
theorem squared_energy_of_recoiling_atom (xx : ℝ) (hxx : 0 < xx) :
    (1 - xx) ^ 2 + (xx * (1 - xx / 2)) ^ 2 = (1 - xx + xx ^ 2 / 2) ^ 2 := by
  ring

/-- For xx ≠ 1, the photon energy absorbed by an atom at rest minus that emitted by an atom at rest is xx²/(2(1−xx)) + xx²/2 in units of M, that is, Δ²/(2m) + Δ²/(2M). -/
theorem offset_between_absorption_and_emission_energies (xx : ℝ) (hxx : 0 < xx) (hne : 2 * (1 - xx) ≠ 0) :
    (1 - (1 - xx) ^ 2) / (2 * (1 - xx)) - xx * (1 - xx / 2) = xx ^ 2 / (2 * (1 - xx)) + xx ^ 2 / 2 := by
  grind

end TwoBodyPhaseSpaceFluxAnd
